import Mathlib

/-!
# Quasi-cubic relations for the valence bands of wurtzite crystals

The top valence states of a wurtzite crystal derive from orbitals X, Y, Z, with z along the c axis and x in a mirror plane. Electron energies are taken to second order in the wave vector k, in units of ħ²/2m₀.

A cubic reference crystal has, along its cubic axes, Hᵢᵢ = Lc kᵢ² + Mc (k² − kᵢ²) and Hᵢⱼ = Nc kᵢkⱼ; Dc = Lc − Mc − Nc. Its Luttinger parameters s1, s2, s3 are defined by Lc = −(s1 + 4 s2), Mc = −(s1 − 2 s2), Nc = −6 s3.

The wurtzite constants c1 to c6 are defined by the k² terms H_ZZ = c1 k_z² + c2 k_⊥², H_XX = (c1 + c3) k_z² + (c2 + c4) k_⊥² + c5 (k_x² − k_y²) and H_XZ = √2 c6 k_x k_z, where k_⊥² = k_x² + k_y². Quasi-cubic premise: these terms are the sixfold-symmetric part of the cubic ones with [111] along c.
-/

open Real

namespace QuasiCubicRelationsForTheValence

/-- With the quasi-cubic expressions for the wurtzite constants, the difference c1 − c2 equals −c3. -/
theorem c1_sub_c2_eq_neg_c3 (Lc Mc Nc Dc c1 c2 c3 : ℝ) (eDc : Dc = Lc - Mc - Nc) (ec1 : c1 = Mc + Nc + Dc / 3)
    (ec2 : c2 = Mc + Dc / 3) (ec3 : c3 = -Nc) :
    c1 - c2 = -c3 := by
  subst ec3 ec2 ec1 eDc
  ring

/-- With the quasi-cubic expressions for the wurtzite constants, the difference c1 − c2 equals twice c4. -/
theorem c1_sub_c2_eq_two_mul_c4 (Lc Mc Nc Dc c1 c2 c4 : ℝ) (eDc : Dc = Lc - Mc - Nc) (ec1 : c1 = Mc + Nc + Dc / 3)
    (ec2 : c2 = Mc + Dc / 3) (ec4 : c4 = Nc / 2) :
    c1 - c2 = 2 * c4 := by
  subst ec4 ec2 ec1 eDc
  ring

/-- With the quasi-cubic expressions for the wurtzite constants, c3 + 4 c5 equals √2 c6. -/
theorem c3_add_four_mul_c5_eq_sqrt_two_mul_c6 (Lc Mc Nc c3 Dc c5 c6 : ℝ) (ec3 : c3 = -Nc) (eDc : Dc = Lc - Mc - Nc)
    (ec5 : c5 = Nc / 2 + Dc / 6) (ec6 : c6 = (Nc + 2 * Dc / 3) / √2) :
    c3 + 4 * c5 = √2 * c6 := by
  subst ec6 ec5 eDc ec3
  field_simp
  ring

/-- Written in Luttinger parameters, the quasi-cubic expression Mc + Nc + Dc/3 for c1 equals −(s1 + 4 s3). -/
theorem c1_in_luttinger_parameters (s1 s2 s3 : ℝ) :
    (-(s1 - 2 * s2)) + (-6) * s3 + ((-(s1 + 4 * s2)) - (-(s1 - 2 * s2)) - (-6) * s3) / 3 = -(s1 + 4 * s3) := by
  ring

/-- Written in Luttinger parameters, the quasi-cubic expression Mc + Dc/3 for c2 equals −(s1 − 2 s3). -/
theorem c2_in_luttinger_parameters (s1 s2 s3 : ℝ) :
    (-(s1 - 2 * s2)) + ((-(s1 + 4 * s2)) - (-(s1 - 2 * s2)) - (-6) * s3) / 3 = -(s1 - 2 * s3) := by
  ring

/-- Written in Luttinger parameters, the quasi-cubic expression Nc/2 + Dc/6 for c5 equals −(s2 + 2 s3). -/
theorem c5_in_luttinger_parameters (s1 s2 s3 : ℝ) :
    (-6) * s3 / 2 + ((-(s1 + 4 * s2)) - (-(s1 - 2 * s2)) - (-6) * s3) / 6 = -(s2 + 2 * s3) := by
  ring

/-- Written in Luttinger parameters, the quasi-cubic expression (Nc + 2 Dc/3)/√2 for c6 equals −√2 (2 s2 + s3). -/
theorem c6_in_luttinger_parameters (s1 s2 s3 : ℝ) :
    ((-6) * s3 + 2 * ((-(s1 + 4 * s2)) - (-(s1 - 2 * s2)) - (-6) * s3) / 3) / √2 = (-√2) * (2 * s2 + s3) := by
  field_simp
  rw [Real.sq_sqrt (by positivity)]
  ring

end QuasiCubicRelationsForTheValence
